import Mathlib

/-!
# Least-squares Curie temperature and electrostriction of a ferroelectric

A stress-free, single-domain ferroelectric with a centrosymmetric parent phase approaches a second-order Curie point from below. In the model, 1/χ₃₃ falls linearly with temperature to zero there, and the strain along the polar axis 3 is Q₃₃P².

u1 to u4 are the values of 1/χ₃₃ at four rising temperatures of spacing tt, and v1 to v4 are the piezoelectric coefficients d₃₃ at the same temperatures. A trial line for 1/χ₃₃ has the value mm at the mean temperature and falls by sl per unit temperature; um and us are the least-squares values of mm and sl. uf is the fitted line's value at the lowest temperature, ps the spontaneous polarisation at that same temperature, and ep the vacuum permittivity ε₀. Ks is the mean of d₃₃²/(ε₀χ₃₃) over the four temperatures, and Qsq = Ks·uf/(4·ep·ps²) is the resulting estimate of Q₃₃².
-/

open Real

namespace LeastSquaresCurieTemperatureAndElectrostriction

/-- The derivative of the sum of squared residuals with respect to the trial line's rate of fall sl is 10·tt²·(sl − us). It vanishes when sl equals us. -/
theorem deriv_sum_sq_residuals_wrt_slope (u1 u2 u3 u4 tt mm sl us : ℝ) (hu1 : 0 < u1) (hu2 : 0 < u2) (hu3 : 0 < u3) (hu4 : 0 < u4)
    (htt : 0 < tt) (hmm : 0 < mm) (hsl : 0 < sl)
    (eus : us = (3 * u1 + u2 - u3 - 3 * u4) / (10 * tt)) :
    deriv (fun sl ↦ (u1 - mm - 3 * sl * tt / 2) ^ 2 + (u2 - mm - sl * tt / 2) ^ 2 + (u3 - mm + sl * tt / 2) ^ 2 + (u4 - mm + 3 * sl * tt / 2) ^ 2) sl = 10 * tt ^ 2 * (sl - us) := by
  subst eus
  have hder : HasDerivAt (fun sl ↦ (u1 - mm - 3 * sl * tt / 2) ^ 2 + (u2 - mm - sl * tt / 2) ^ 2 + (u3 - mm + sl * tt / 2) ^ 2 + (u4 - mm + 3 * sl * tt / 2) ^ 2) _ sl :=
    ((((((((hasDerivAt_id' _).const_mul 3).mul_const tt).div_const 2).const_sub (u1 - mm)).fun_pow 2).fun_add (((((hasDerivAt_id' _).mul_const tt).div_const 2).const_sub (u2 - mm)).fun_pow 2)).fun_add (((((hasDerivAt_id' _).mul_const tt).div_const 2).const_add (u3 - mm)).fun_pow 2)).fun_add ((((((hasDerivAt_id' _).const_mul 3).mul_const tt).div_const 2).const_add (u4 - mm)).fun_pow 2)
  rw [hder.deriv]
  field_simp
  ring

/-- The derivative of the sum of squared residuals with respect to mm, the trial line's value at the mean temperature, is 8·(mm − um). It vanishes when mm equals the mean of the four reciprocal susceptibilities. -/
theorem deriv_sum_sq_residuals_wrt_mean_value (u1 u2 u3 u4 tt mm sl um : ℝ) (hu1 : 0 < u1) (hu2 : 0 < u2) (hu3 : 0 < u3) (hu4 : 0 < u4)
    (htt : 0 < tt) (hmm : 0 < mm) (hsl : 0 < sl) (eum : um = (u1 + u2 + u3 + u4) / 4) :
    deriv (fun mm ↦ (u1 - mm - 3 * sl * tt / 2) ^ 2 + (u2 - mm - sl * tt / 2) ^ 2 + (u3 - mm + sl * tt / 2) ^ 2 + (u4 - mm + 3 * sl * tt / 2) ^ 2) mm = 8 * (mm - um) := by
  subst eum
  have hder : HasDerivAt (fun mm ↦ (u1 - mm - 3 * sl * tt / 2) ^ 2 + (u2 - mm - sl * tt / 2) ^ 2 + (u3 - mm + sl * tt / 2) ^ 2 + (u4 - mm + 3 * sl * tt / 2) ^ 2) _ mm :=
    ((((((hasDerivAt_id' _).const_sub u1).sub_const (3 * sl * tt / 2)).fun_pow 2).fun_add ((((hasDerivAt_id' _).const_sub u2).sub_const (sl * tt / 2)).fun_pow 2)).fun_add ((((hasDerivAt_id' _).const_sub u3).add_const (sl * tt / 2)).fun_pow 2)).fun_add ((((hasDerivAt_id' _).const_sub u4).add_const (3 * sl * tt / 2)).fun_pow 2)
  rw [hder.deriv]
  ring

/-- The fitted line's value at the lowest temperature is a weighted sum of the four reciprocal susceptibilities, with weights 7/10, 4/10, 1/10 and −2/10. -/
theorem fitted_line_at_lowest_temperature (u1 u2 u3 u4 tt um us : ℝ) (hu1 : 0 < u1) (hu2 : 0 < u2) (hu3 : 0 < u3) (hu4 : 0 < u4)
    (htt : 0 < tt) (eum : um = (u1 + u2 + u3 + u4) / 4)
    (eus : us = (3 * u1 + u2 - u3 - 3 * u4) / (10 * tt)) :
    um + 3 * tt * us / 2 = (7 * u1 + 4 * u2 + u3 - 2 * u4) / 10 := by
  subst eus eum
  field_simp
  ring

/-- The fitted Curie temperature lies um/us above the mean temperature of the readings. The derivative of this offset with respect to the first reciprocal susceptibility u1 is (1/4 − (um/us)·3/(10·tt))/us. -/
theorem deriv_curie_temperature_offset_wrt_first_reading (u1 u2 u3 u4 tt um us : ℝ) (hu1 : 0 < u1) (hu2 : 0 < u2) (hu3 : 0 < u3) (hu4 : 0 < u4)
    (htt : 0 < tt) (hne : (3 * u1 + u2 - u3 - 3 * u4) / (10 * tt) ≠ 0) (hne1 : us ≠ 0)
    (eum : um = (u1 + u2 + u3 + u4) / 4) (eus : us = (3 * u1 + u2 - u3 - 3 * u4) / (10 * tt)) :
    deriv (fun u1 ↦ (u1 + u2 + u3 + u4) / 4 / ((3 * u1 + u2 - u3 - 3 * u4) / (10 * tt))) u1 = (1 / 4 - um / us * 3 / (10 * tt)) / us := by
  subst eus eum
  have hder : HasDerivAt (fun u1 ↦ (u1 + u2 + u3 + u4) / 4 / ((3 * u1 + u2 - u3 - 3 * u4) / (10 * tt))) _ u1 :=
    (((((hasDerivAt_id' _).add_const u2).add_const u3).add_const u4).div_const 4).fun_div ((((((hasDerivAt_id' _).const_mul 3).add_const u2).sub_const u3).sub_const (3 * u4)).div_const (10 * tt)) hne
  rw [hder.deriv]
  grind

end LeastSquaresCurieTemperatureAndElectrostriction
